import Mathlib

/-!
# Solubility minimum of an amphoteric hydroxide

A pure amphoteric hydroxide is in equilibrium with a buffered solution holding its metal as one cation (charge +p) and one anion (charge −m). For unit water activity and constant activity coefficients, the solubility divided by 1 mol/L is S = A + B, with A = Ka·exp(p·u) and B = Kb·exp(−m·u). Here u = ln h, h is the proton activity, and Ka, Kb are the constants for forming cation and anion from the solid, with natural logarithms lnKa, lnKb. With the minimum S* at h* and x = h/h*, the form S/S* = (m·x^p + p·x^(−m))/(p+m) is taken as given. In the inequality of the means, which bounds S from below, ya and yb are two of several positive summands with geometric mean G. In the last theorem, a and b are amplitudes of assumed variations in the constants' logarithms.
-/

open Real

namespace SolubilityMinimumOfAnAmphotericHydroxide

/-- The derivative of the solubility S = A + B with respect to u = ln h is p·A − m·B, the charge-weighted sum of the two ion concentrations. -/
theorem solubility_slope_in_log_proton_activity (Ka Kb p m u : ℝ) (hKa : 0 < Ka) (hKb : 0 < Kb) (hp : 0 < p) (hm : 0 < m) :
    deriv (fun u ↦ Ka * exp (p * u) + Kb * exp ((-m) * u)) u = p * Ka * exp (p * u) - m * Kb * exp ((-m) * u) := by
  have hder : HasDerivAt (fun u ↦ Ka * exp (p * u) + Kb * exp ((-m) * u)) _ u :=
    (((hasDerivAt_id' _).const_mul p).exp.const_mul Ka).fun_add (((hasDerivAt_id' _).const_mul (-m)).exp.const_mul Kb)
  rw [hder.deriv]
  ring

/-- Replacing two positive summands ya and yb by G and ya·yb/G makes the old sum minus the new sum equal to (G − ya)(yb − G)/G. -/
theorem sum_change_under_geometric_mean_replacement (G ya yb : ℝ) (hG : 0 < G) (hya : 0 < ya) (hyb : 0 < yb) :
    ya + yb - G - ya * yb / G = (G - ya) * (yb - G) / G := by
  field_simp
  ring

/-- The mean of ln(A/m) and ln(B/p), written out in u and weighted by m and p respectively, equals the same weighted mean of lnKa − ln m and lnKb − ln p. The proton activity cancels. -/
theorem weighted_log_mean_independent_of_proton_activity (p m u lnKa lnKb : ℝ) (hp : 0 < p) (hm : 0 < m) :
    (m * (lnKa + p * u - log m) + p * (lnKb - m * u - log p)) / (p + m) = m / (p + m) * (lnKa - log m) + p / (p + m) * (lnKb - log p) := by
  ring

/-- For p = 2 and m = 1, as with Sn²⁺ and Sn(OH)₃⁻, the relative excess solubility S/S* − 1 equals (x − 1)²(x + 2)/(3x) for every x > 0. -/
theorem excess_solubility_factorization_divalent_cation (x : ℝ) (hx : 0 < x) :
    (x ^ 2 + 2 / x) / 3 - 1 = (x - 1) ^ 2 * (x + 2) / (3 * x) := by
  field_simp
  ring

/-- For p = 3 and m = 1, as with Al³⁺ and Al(OH)₄⁻, the relative excess solubility S/S* − 1 equals (x − 1)²(x² + 2x + 3)/(4x) for every x > 0. -/
theorem excess_solubility_factorization_trivalent_cation (x : ℝ) (hx : 0 < x) :
    (x ^ 3 + 3 / x) / 4 - 1 = (x - 1) ^ 2 * (x ^ 2 + 2 * x + 3) / (4 * x) := by
  field_simp
  ring

/-- For the particular choice in which Ka is replaced by Ka·exp(a·sin u) and Kb by Kb·exp(b·cos u), the derivative of the solubility with respect to u is (p + a·cos u)·A − (m + b·sin u)·B, where A and B include these extra factors. -/
theorem solubility_slope_for_sinusoidal_log_constants (Ka Kb p m a b u : ℝ) (hKa : 0 < Ka) (hKb : 0 < Kb) (hp : 0 < p) (hm : 0 < m)
    (ha : 0 < a) (hb : 0 < b) :
    deriv (fun u ↦ Ka * exp (a * sin u) * exp (p * u) + Kb * exp (b * cos u) * exp ((-m) * u)) u = (p + a * cos u) * Ka * exp (a * sin u) * exp (p * u) - (m + b * sin u) * Kb * exp (b * cos u) * exp ((-m) * u) := by
  have hder : HasDerivAt (fun u ↦ Ka * exp (a * sin u) * exp (p * u) + Kb * exp (b * cos u) * exp ((-m) * u)) _ u :=
    ((((hasDerivAt_id' _).sin.const_mul a).exp.const_mul Ka).fun_mul ((hasDerivAt_id' _).const_mul p).exp).fun_add ((((hasDerivAt_id' _).cos.const_mul b).exp.const_mul Kb).fun_mul ((hasDerivAt_id' _).const_mul (-m)).exp)
  rw [hder.deriv]
  ring

end SolubilityMinimumOfAnAmphotericHydroxide
